import Mathlib

/-!
# Alcohol-driven surface stress and flow in a pinned water wedge

A thin water wedge on an oxide surface takes up isopropanol uniformly from flowing nitrogen. X is the distance from the pinned contact line toward the bulk liquid, Ls the wedge length, th the wedge angle and th·X the local depth. Js is the molar uptake per projected area and time, Ds the diffusivity of alcohol in water, and es the viscosity.

The state is steady and isothermal, the shape is fixed, and alcohol is mixed across the depth. Lateral diffusion dominates, and the concentration vanishes at Ls, so c = Js·(Ls − X)/(Ds·th). The surface tension is γ = g0 − bs·c, with g0 its value at c = 0 and bs = −dγ/dc.

With no slip at the solid, surface stress ts (positive toward the bulk) and zero net flow, the velocity at height z in a film of depth H is u = (ts/es)·(3z²/(4H) − z/2).
-/

open Real

namespace AlcoholDrivenSurfaceStressAndFlow

/-- For the linear alcohol profile in the wedge, the surface tension gradient dγ/dX is bs·Js/(Ds·th), the same at every X. -/
theorem surface_tension_gradient_eq_uniform_stress (X Ls Js Ds th bs g0 : ℝ) (hX : 0 < X) (hLs : 0 < Ls) (hJs : 0 < Js) (hDs : 0 < Ds)
    (hth : 0 < th) (hbs : 0 < bs) (hg0 : 0 < g0) :
    deriv (fun X ↦ g0 - bs * (Js * (Ls - X) / (Ds * th))) X = bs * Js / (Ds * th) := by
  have hder : HasDerivAt (fun X ↦ g0 - bs * (Js * (Ls - X) / (Ds * th))) _ X :=
    (((((hasDerivAt_id' _).const_sub Ls).const_mul Js).div_const (Ds * th)).const_mul bs).const_sub g0
  rw [hder.deriv]
  ring

/-- At the liquid surface, z = H, the velocity profile has the value ts·H/(4·es). -/
theorem surface_velocity_of_zero_net_flow_profile (es H ts : ℝ) (hes : 0 < es) (hH : 0 < H) (hts : 0 < ts) :
    ts / es * (3 * H ^ 2 / (4 * H) - H / 2) = ts * H / (4 * es) := by
  field_simp
  ring

/-- At height z = H/3 above the solid, the velocity profile has the value −ts·H/(12·es), directed toward the contact line. -/
theorem return_velocity_at_one_third_depth (es H ts : ℝ) (hes : 0 < es) (hH : 0 < H) (hts : 0 < ts) :
    ts / es * (3 * (H / 3) ^ 2 / (4 * H) - H / 3 / 2) = (-ts) * H / (12 * es) := by
  field_simp
  ring

/-- With the stress bs·Js/(Ds·th) and the depth th·X, the surface velocity times −dc/dX, divided by the diffusion term Js/(th·X), equals bs·Js·X²/(4·es·Ds²). -/
theorem advection_diffusion_ratio_eq_quadratic_in_distance (X Ls Js Ds th bs es : ℝ) (hX : 0 < X) (hLs : 0 < Ls) (hJs : 0 < Js) (hDs : 0 < Ds)
    (hth : 0 < th) (hbs : 0 < bs) (hes : 0 < es) :
    bs * Js / (Ds * th) / es * (3 * (th * X) ^ 2 / (4 * (th * X)) - th * X / 2) * (-deriv (fun X ↦ Js * (Ls - X) / (Ds * th)) X) / (Js / (th * X)) = bs * Js * X ^ 2 / (4 * es * Ds ^ 2) := by
  have hder : HasDerivAt (fun X ↦ Js * (Ls - X) / (Ds * th)) _ X :=
    (((hasDerivAt_id' _).const_sub Ls).const_mul Js).div_const (Ds * th)
  rw [hder.deriv]
  field_simp
  ring

end AlcoholDrivenSurfaceStressAndFlow
